import Mathlib

/-!
# Fluorine flux in a spherical silicon cavity

A cavity in silicon is a sphere with a cap cut off by a plane. The flat disc left by the cut is the open pinhole of a thin mask, through which fluorine atoms enter. The atoms fly in straight lines from surface to surface, entry and re-emission are diffuse, the entry flux is uniform over the disc, and the state is steady.

s is the probability that an atom is lost when it hits the wall, the same at every wall point. g is the area of the missing cap divided by the area of the full sphere. Under these premises, the flux onto the wall divided by the entry flux, both per unit area, is g / (g + s(1 − g)). Of the entering atoms, the fraction s / (g + s(1 − g)) is lost on the wall, and the fraction (1 − s)g / (g + s(1 − g)) returns through the pinhole.
-/

open Real

namespace FluorineFluxInASphericalSilicon

/-- The fraction of entering atoms lost on the wall and the fraction returned through the pinhole add up to 1. -/
theorem lost_fraction_add_returned_fraction_eq_one (s g : ℝ) (hs : 0 < s) (hg : 0 < g) (hne : g + s * (1 - g) ≠ 0) :
    s / (g + s * (1 - g)) + (1 - s) * g / (g + s * (1 - g)) = 1 := by
  field_simp
  ring

/-- At fixed cap fraction g, the derivative of the relative wall flux with respect to the loss probability s is −g(1 − g) / (g + s(1 − g))². -/
theorem deriv_relative_wall_flux_wrt_loss_probability (s g : ℝ) (hs : 0 < s) (hg : 0 < g) (hne : g + s * (1 - g) ≠ 0)
    (hne1 : (g + s * (1 - g)) ^ 2 ≠ 0) :
    deriv (fun s ↦ g / (g + s * (1 - g))) s = (-g) * (1 - g) / (g + s * (1 - g)) ^ 2 := by
  have hder : HasDerivAt (fun s ↦ g / (g + s * (1 - g))) _ s :=
    (hasDerivAt_const _ g).fun_div (((hasDerivAt_id' _).mul_const (1 - g)).const_add g) hne
  rw [hder.deriv]
  ring

/-- At fixed loss probability s, the derivative of the relative wall flux with respect to the cap fraction g is s / (g + s(1 − g))². -/
theorem deriv_relative_wall_flux_wrt_cap_fraction (s g : ℝ) (hs : 0 < s) (hg : 0 < g) (hne : g + s * (1 - g) ≠ 0)
    (hne1 : (g + s * (1 - g)) ^ 2 ≠ 0) :
    deriv (fun g ↦ g / (g + s * (1 - g))) g = s / (g + s * (1 - g)) ^ 2 := by
  have hder : HasDerivAt (fun g ↦ g / (g + s * (1 - g))) _ g :=
    (hasDerivAt_id' _).fun_div ((hasDerivAt_id' _).fun_add (((hasDerivAt_id' _).const_sub 1).const_mul s)) hne
  rw [hder.deriv]
  ring

end FluorineFluxInASphericalSilicon
